import Mathlib

/-!
# Barriers and Diffusion Velocity of a Triangular-Barrier Diode

Two undoped semiconductor arms of lengths la and lb lie between contact 1 and contact 2. A fixed sheet of charge −qN_s per area, with q the elementary charge, sits where they meet. Mobile charge in the arms is neglected, and both have permittivity ε and electron mobility mo. At each contact the conduction band edge lies at the Fermi level.

The symbol fs is qN_s/ε, and u is the potential of contact 2 relative to contact 1, taken positive. The band edge, as electron energy divided by q, rises towards the sheet with slope f1s in arm 1 and falls beyond it with slope f2s in arm 2. The barrier height at zero bias, divided by q, is phs. The diffusion velocity, which sets the current when drift and diffusion limit it and the barriers are much higher than kT, is mo·f1s·f2s/fs.
-/

open Real

namespace BarriersAndDiffusionVelocityOfA

/-- The barrier seen from contact 1, divided by q, is the zero-bias value minus the fraction la/(la + lb) of the applied voltage. -/
theorem barrier_from_contact_one_under_bias (la lb fs u f1s phs : ℝ) (hla : 0 < la) (hlb : 0 < lb) (hfs : 0 < fs) (hu : 0 < u)
    (ef1s : f1s = (fs * lb - u) / (la + lb)) (ephs : phs = fs * la * lb / (la + lb)) :
    f1s * la = phs - u * la / (la + lb) := by
  subst ephs ef1s
  ring

/-- The barrier seen from contact 2, divided by q, is the zero-bias value plus the fraction lb/(la + lb) of the applied voltage. -/
theorem barrier_from_contact_two_under_bias (la lb fs u f2s phs : ℝ) (hla : 0 < la) (hlb : 0 < lb) (hfs : 0 < fs) (hu : 0 < u)
    (ef2s : f2s = (fs * la + u) / (la + lb)) (ephs : phs = fs * la * lb / (la + lb)) :
    f2s * lb = phs + u * lb / (la + lb) := by
  subst ephs ef2s
  ring

/-- At zero bias the diffusion velocity equals the mobility times the barrier height divided by q, over the total length of the two arms. -/
theorem diffusion_velocity_at_zero_bias (la lb fs mo phs : ℝ) (hla : 0 < la) (hlb : 0 < lb) (hfs : 0 < fs) (hmo : 0 < mo)
    (ephs : phs = fs * la * lb / (la + lb)) :
    mo * ((fs * lb - 0) / (la + lb)) * ((fs * la + 0) / (la + lb)) / fs = mo * phs / (la + lb) := by
  subst ephs
  field_simp
  ring

end BarriersAndDiffusionVelocityOfA
